import Mathlib

/-!
# Spin-1 valence-bond-solid ring with single-ion anisotropy: trial energy and structure factor

A long ring of spins S = 1 (in units of ħ) has the Hamiltonian H = J Σⱼ [Sⱼ·Sⱼ₊₁ + (Sⱼ·Sⱼ₊₁)²/3] + D Σⱼ (Sᶻⱼ)², with J > 0 and D > 0. The symbol x is the ratio D/J.

The ring is described by a matrix product trial state with one parameter p, the mean of (Sᶻ)² at a site, where 0 < p < 1. The state with p = 2/3 is the exact ground state for D = 0. The trial energy per site, in units of J, is −2/3 + (2 − 3p)²/3 + xp. The longitudinal structure factor at wave number π is p/(1 − p). The value used for the parameter is p = 2/3 − x/6, which belongs to a trial state for x < 4 and turns the structure factor into (4 − x)/(2 + x).
-/

open Real

namespace SpinValenceBondSolidRingWith

/-- At p = 2/3 − x/6, the trial energy per site in units of J equals −2/3 + 2x/3 − x²/12. -/
theorem trial_energy_per_site_at_chosen_parameter (x : ℝ) (hx : 0 < x) :
    (-2) / 3 + (2 - 3 * (2 / 3 - x / 6)) ^ 2 / 3 + x * (2 / 3 - x / 6) = (-2) / 3 + 2 * x / 3 - x ^ 2 / 12 := by
  ring

/-- The longitudinal structure factor of the trial state at wave number π, (4 − x)/(2 + x), equals the linear expression 2 − 3x/2 plus the remainder 3x²/(2(2 + x)). -/
theorem longitudinal_structure_factor_eq_linear_part_add_remainder (x : ℝ) (hx : 0 < x) :
    (4 - x) / (2 + x) = 2 - 3 * x / 2 + 3 * x ^ 2 / (2 * (2 + x)) := by
  field_simp
  ring

end SpinValenceBondSolidRingWith
